import Mathlib

/-!
# Radial displacement of a flat wafer with a bare edge ring

A circular wafer of radius A, thickness H, Young's modulus Y and Poisson's ratio v is held flat without in-plane forces from the chuck. It is isotropic, linearly elastic and in plane stress, with the same in-plane displacement at every depth. A film covers it out to radius B and leaves a bare ring from B to A. The film force f is the film stress times the film thickness, uniform under the film and positive for tension.

The radial displacement at radius r is measured from the flat wafer without film and is positive outward. Under the film it is m1·r, where m1 = −(1 − v)f/(2YH) · [1 + v + (1 − v)B²/A²]. In the bare ring it is uout = −(1 − v)fB²/(2YH) · [(1 + v)/r + (1 − v)r/A²]. The symbol q stands for (1 − v²)f/(2YH).
-/

open Real

namespace RadialDisplacementOfAFlatWafer

/-- At the film edge r = B, the expression for the radial displacement under the film and the one for the bare ring give the same value. -/
theorem displacements_agree_at_film_edge (A B f Y H v : ℝ) (hA : 0 < A) (hB : 0 < B) (hf : 0 < f) (hY : 0 < Y) (hH : 0 < H)
    (hv : 0 < v) :
    (-(1 - v)) * f / (2 * Y * H) * (1 + v + (1 - v) * B ^ 2 / A ^ 2) * B = (-(1 - v)) * f * B ^ 2 / (2 * Y * H) * ((1 + v) / B + (1 - v) * B / A ^ 2) := by
  field_simp

/-- For the displacement in the bare ring, the radial force per length in the wafer is zero at the rim r = A. -/
theorem ring_radial_force_zero_at_rim (A B f Y H v : ℝ) (hA : 0 < A) (hB : 0 < B) (hf : 0 < f) (hY : 0 < Y) (hH : 0 < H)
    (hv : 0 < v) (hne : 1 - v ^ 2 ≠ 0) :
    Y * H / (1 - v ^ 2) * (deriv (fun r ↦ (-(1 - v)) * f * B ^ 2 / (2 * Y * H) * ((1 + v) / r + (1 - v) * r / A ^ 2)) A + v * ((-(1 - v)) * f * B ^ 2 / (2 * Y * H) * ((1 + v) / A + (1 - v) * A / A ^ 2)) / A) = 0 := by
  have hder : HasDerivAt (fun r ↦ (-(1 - v)) * f * B ^ 2 / (2 * Y * H) * ((1 + v) / r + (1 - v) * r / A ^ 2)) _ A :=
    (((hasDerivAt_const _ (1 + v)).fun_div (hasDerivAt_id' _) (by positivity)).fun_add (((hasDerivAt_id' _).const_mul (1 - v)).div_const (A ^ 2))).const_mul ((-(1 - v)) * f * B ^ 2 / (2 * Y * H))
  rw [hder.deriv]
  field_simp
  ring

/-- The radial displacement in the bare ring minus the continued inner displacement m1·r equals q(r − B²/r). -/
theorem ring_displacement_minus_inner_displacement (r A B f Y H v m1 q uout : ℝ) (hr : 0 < r) (hA : 0 < A) (hB : 0 < B) (hf : 0 < f)
    (hY : 0 < Y) (hH : 0 < H) (hv : 0 < v)
    (em1 : m1 = (-(1 - v)) * f / (2 * Y * H) * (1 + v + (1 - v) * B ^ 2 / A ^ 2))
    (eq : q = (1 - v ^ 2) * f / (2 * Y * H))
    (euout : uout = (-(1 - v)) * f * B ^ 2 / (2 * Y * H) * ((1 + v) / r + (1 - v) * r / A ^ 2)) :
    uout - m1 * r = q * (r - B ^ 2 / r) := by
  subst euout eq em1
  ring

end RadialDisplacementOfAFlatWafer
